import Mathlib

/-!
# Self-acidification in the stripping of ammonia from an unbuffered ammonium salt solution

Ammonia is stripped from a well-mixed, unbuffered solution of the ammonium salt of a strong acid. As is the initial salt concentration, hs the H⁺ concentration, Ks the acid constant of NH₄⁺ and Kws the ion product of water, all positive. Electroneutrality and the equilibria give the ammonium concentration a = As − hs + Kws/hs and the free ammonia concentration n = Ks·a/hs. The ammonia removed per liquid volume, x = As − a − n, obeys dx/dt = k·n, with time t and stripping rate constant k. The removed fraction is f = x/As. Neglecting hydroxide and ammonium depletion gives n = Ks·As/hs and x = hs − Ks·As/hs, with starting acidity h₀ = √(Ks·As). The scaled acidity, time and removal are u = hs/h₀, tauu = k·t and xiu = x/h₀; log is the natural logarithm.
-/

open Real

namespace SelfAcidificationInTheStrippingOf

/-- With the ammonium concentration a = As − hs + Kws/hs, the free ammonia concentration Ks·a/hs equals Ks·As/hs − Ks + Ks·Kws/hs². -/
theorem free_ammonia_in_terms_of_acidity (hs Ks As Kws : ℝ) (hhs : 0 < hs) (hKs : 0 < Ks) (hAs : 0 < As) (hKws : 0 < Kws) :
    Ks * (As - hs + Kws / hs) / hs = Ks * As / hs - Ks + Ks * Kws / hs ^ 2 := by
  field_simp

/-- The ammonia removed, written as the initial salt concentration minus the ammonium and free ammonia still in the liquid, equals hs + Ks − (Ks·As + Kws)/hs − Ks·Kws/hs². -/
theorem removal_in_terms_of_acidity (hs Ks As Kws : ℝ) (hhs : 0 < hs) (hKs : 0 < Ks) (hAs : 0 < As) (hKws : 0 < Kws) :
    As - (As - hs + Kws / hs) * (1 + Ks / hs) = hs + Ks - (Ks * As + Kws) / hs - Ks * Kws / hs ^ 2 := by
  field_simp
  ring

/-- With hydroxide and ammonium depletion both kept, the derivative of the ammonia removed with respect to the H⁺ concentration is 1 + (Ks·As + Kws)/hs² + 2·Ks·Kws/hs³. -/
theorem deriv_removal_with_respect_to_acidity (hs Ks As Kws : ℝ) (hhs : 0 < hs) (hKs : 0 < Ks) (hAs : 0 < As) (hKws : 0 < Kws) :
    deriv (fun hs ↦ As - (As - hs + Kws / hs) * (1 + Ks / hs)) hs = 1 + (Ks * As + Kws) / hs ^ 2 + 2 * Ks * Kws / hs ^ 3 := by
  have hder : HasDerivAt (fun hs ↦ As - (As - hs + Kws / hs) * (1 + Ks / hs)) _ hs :=
    ((((hasDerivAt_id' _).const_sub As).fun_add ((hasDerivAt_const _ Kws).fun_div (hasDerivAt_id' _) (by positivity))).fun_mul (((hasDerivAt_const _ Ks).fun_div (hasDerivAt_id' _) (by positivity)).const_add 1)).const_sub As
  rw [hder.deriv]
  field_simp
  ring

/-- For the removal x = hs − Ks·As/hs, which neglects hydroxide and ammonium depletion, hs times the derivative of x with respect to hs equals hs + Ks·As/hs. -/
theorem acidity_mul_deriv_simplified_removal (hs Ks As : ℝ) (hhs : 0 < hs) (hKs : 0 < Ks) (hAs : 0 < As) :
    hs * deriv (fun hs ↦ hs - Ks * As / hs) hs = hs + Ks * As / hs := by
  have hder : HasDerivAt (fun hs ↦ hs - Ks * As / hs) _ hs :=
    (hasDerivAt_id' _).fun_sub ((hasDerivAt_const _ (Ks * As)).fun_div (hasDerivAt_id' _) (by positivity))
  rw [hder.deriv]
  field_simp
  ring

/-- If the scaled time is tauu = (u² − 1)/2 + log u and the scaled removal is xiu = u − 1/u at a scaled acidity u > 0, then xiu² equals 2·tauu minus the term 1 + 2·log u − 1/u². -/
theorem scaled_removal_sq_eq_twice_scaled_time_sub_correction (u tauu xiu : ℝ) (hu : 0 < u) (etauu : tauu = (u ^ 2 - 1) / 2 + log u)
    (exiu : xiu = u - 1 / u) :
    xiu ^ 2 = 2 * tauu - (1 + 2 * log u - 1 / u ^ 2) := by
  subst exiu etauu
  field_simp
  ring

/-- For the removal x = hs + Ks − Ks·As/hs, which keeps ammonium depletion but neglects hydroxide, the factor (dx/dhs)·hs/(As − hs) of the separated stripping law splits into −1 + Ks/hs + (As + Ks)/(As − hs), provided hs ≠ As. -/
theorem partial_fractions_with_ammonium_depletion (hs Ks As : ℝ) (hhs : 0 < hs) (hKs : 0 < Ks) (hAs : 0 < As) (hne : As - hs ≠ 0) :
    deriv (fun hs ↦ hs + Ks - Ks * As / hs) hs * hs / (As - hs) = (-1) + Ks / hs + (As + Ks) / (As - hs) := by
  have hder : HasDerivAt (fun hs ↦ hs + Ks - Ks * As / hs) _ hs :=
    ((hasDerivAt_id' _).add_const Ks).fun_sub ((hasDerivAt_const _ (Ks * As)).fun_div (hasDerivAt_id' _) (by positivity))
  rw [hder.deriv]
  field_simp
  ring

/-- The expression −f − log(1 − f), which stands for the scaled stripping time k·Ks·t/As at a removed fraction 0 < f < 1 in the limit of small Ks/As, has the derivative f/(1 − f) with respect to f. -/
theorem deriv_depletion_time_with_respect_to_removed_fraction (f : ℝ) (hf : 0 < f) (hne : 1 - f ≠ 0) :
    deriv (fun f ↦ (-f) - log (1 - f)) f = f / (1 - f) := by
  have hder : HasDerivAt (fun f ↦ (-f) - log (1 - f)) _ f :=
    (hasDerivAt_id' _).fun_neg.fun_sub (((hasDerivAt_id' _).const_sub 1).log hne)
  rw [hder.deriv]
  field_simp
  ring

end SelfAcidificationInTheStrippingOf
